import Mathlib

/-!
# Evaporation of a hot solid: chemical potential, net flux and enthalpy

A monatomic solid faces its own vapour, an ideal gas at the same temperature. The volume of the solid is neglected beside that of the vapour, and the condensing fraction does not depend on pressure. The solid is modelled as a crystal of classical three-dimensional oscillators that keeps its equilibrium distribution while atoms leave.

th is the Boltzmann constant times the temperature, hP the Planck constant and ms the mass of an atom. nv is the number of vapour atoms, vol their volume, and lam and lamS both denote the thermal wavelength. kap is the fraction of vapour atoms striking the surface that condense, pv the vapour pressure, and pe the equilibrium pressure. fr is the oscillator frequency, −ee the energy at the bottom of an atom's well relative to an atom at rest outside, and peS the equilibrium pressure of this crystal model.
-/

open Real

namespace EvaporationOfAHotSolidChemical

/-- The derivative of the ideal-gas free energy th · (nv · log(nv · lam³ / vol) − nv) with respect to the number of atoms nv is the chemical potential th · log(nv · lam³ / vol). -/
theorem vapour_chemical_potential_from_free_energy (th nv vol lam : ℝ) (hth : 0 < th) (hnv : 0 < nv) (hvol : 0 < vol) (hlam : 0 < lam) :
    deriv (fun nv ↦ th * (nv * log (nv * lam ^ 3 / vol) - nv)) nv = th * log (nv * lam ^ 3 / vol) := by
  have hder : HasDerivAt (fun nv ↦ th * (nv * log (nv * lam ^ 3 / vol) - nv)) _ nv :=
    (((hasDerivAt_id' _).fun_mul ((((hasDerivAt_id' _).mul_const (lam ^ 3)).div_const vol).log (by positivity))).fun_sub (hasDerivAt_id' _)).const_mul th
  rw [hder.deriv]
  field_simp
  ring

/-- The net flux, written as kap · th / (hP · lamS²) times the difference between pe · lamS³ / th and pv · lamS³ / th, equals the Hertz–Knudsen–Langmuir expression kap · (pe − pv) / √(2π · ms · th). -/
theorem net_flux_eq_hertz_knudsen_langmuir (ms th hP kap pe pv lamS : ℝ) (hms : 0 < ms) (hth : 0 < th) (hhP : 0 < hP)
    (hkap : 0 < kap) (hpe : 0 < pe) (hpv : 0 < pv) (elamS : lamS = hP / √(2 * π * ms * th)) :
    kap * th / (hP * lamS ^ 2) * (pe * lamS ^ 3 / th - pv * lamS ^ 3 / th) = kap * (pe - pv) / √(2 * π * ms * th) := by
  subst elamS
  field_simp

/-- For the equilibrium pressure of the crystal model, the Clausius–Clapeyron expression for the enthalpy of evaporation per atom, th² times the derivative of the pressure with respect to th, divided by the pressure, equals ee − th/2. -/
theorem einstein_crystal_evaporation_enthalpy (ms th fr ee peS : ℝ) (hms : 0 < ms) (hth : 0 < th) (hfr : 0 < fr) (hee : 0 < ee)
    (epeS : peS = (√(2 * π * ms)) ^ 3 * fr ^ 3 * exp ((-ee) / th) / √th) :
    th ^ 2 * deriv (fun th ↦ (√(2 * π * ms)) ^ 3 * fr ^ 3 * exp ((-ee) / th) / √th) th / peS = ee - th / 2 := by
  subst epeS
  have hder : HasDerivAt (fun th ↦ (√(2 * π * ms)) ^ 3 * fr ^ 3 * exp ((-ee) / th) / √th) _ th :=
    (((hasDerivAt_const _ (-ee)).fun_div (hasDerivAt_id' _) (by positivity)).exp.const_mul ((√(2 * π * ms)) ^ 3 * fr ^ 3)).fun_div ((hasDerivAt_id' _).sqrt (by positivity)) (by positivity)
  rw [hder.deriv]
  field_simp
  rw [Real.sq_sqrt (by positivity)]
  ring

end EvaporationOfAHotSolidChemical
